import Mathlib

/-!
# Ballistic and diffusive arrivals in a sputtered film

A target at x = 0 steadily emits sputtered atoms towards a parallel substrate at x = d, through a uniform gas at rest. In the Keller–Simmons model, a fast atom travels straight towards the substrate until a single event thermalises it, with the constant probability 1/L per unit length. It then diffuses with the constant diffusion coefficient Dc. Both plates capture every atom that reaches them, so the density of thermalised atoms is zero there.

L is the mean path to thermalisation, and u = d/L. Arrivals at the substrate are ballistic before thermalisation and diffusive after it. The symbol share denotes the ballistic fraction of the deposited atoms, u/(exp u − 1). Densities and fluxes are taken per unit emitted flux.
-/

open Real

namespace BallisticAndDiffusiveArrivalsInA

/-- For the density profile (L/Dc)·(1 − exp(−x/L) − (x/d)·(1 − exp(−d/L))) of thermalised atoms, the diffusive flux at the substrate, −Dc times the slope at x = d, is (L/d)·(1 − exp(−d/L)) − exp(−d/L). -/
theorem diffusive_flux_at_substrate_from_density_profile (d L Dc : ℝ) (hd : 0 < d) (hL : 0 < L) (hDc : 0 < Dc) :
    (-Dc) * deriv (fun x ↦ L / Dc * (1 - exp ((-x) / L) - x / d * (1 - exp ((-d) / L)))) d = L / d * (1 - exp ((-d) / L)) - exp ((-d) / L) := by
  have hder : HasDerivAt (fun x ↦ L / Dc * (1 - exp ((-x) / L) - x / d * (1 - exp ((-d) / L)))) _ d :=
    ((((hasDerivAt_id' _).fun_neg.div_const L).exp.const_sub 1).fun_sub (((hasDerivAt_id' _).div_const d).mul_const (1 - exp ((-d) / L)))).const_mul (L / Dc)
  rw [hder.deriv]
  field_simp
  ring

/-- The ballistic arrivals per emitted atom, exp(−u), divided by the total arrivals per emitted atom, (1 − exp(−u))/u, give the ballistic share u/(exp u − 1) of the film. -/
theorem ballistic_share_eq_ballistic_over_total_arrivals (u share : ℝ) (hu : 0 < u) (hne : exp u - 1 ≠ 0) (hne1 : (1 - exp (-u)) / u ≠ 0)
    (eshare : share = u / (exp u - 1)) :
    exp (-u) / ((1 - exp (-u)) / u) = share := by
  subst eshare
  simp only [Real.exp_add, Real.exp_sub, Real.exp_neg]
  field_simp

/-- The logarithmic derivative of the ballistic share with respect to ln u is 1 − u − share. -/
theorem logarithmic_sensitivity_of_ballistic_share (u share : ℝ) (hu : 0 < u) (hne : exp u - 1 ≠ 0) (hne1 : share ≠ 0)
    (eshare : share = u / (exp u - 1)) :
    u * deriv (fun u ↦ u / (exp u - 1)) u / share = 1 - u - share := by
  subst eshare
  have hder : HasDerivAt (fun u ↦ u / (exp u - 1)) _ u :=
    (hasDerivAt_id' _).fun_div ((hasDerivAt_id' _).exp.sub_const 1) hne
  rw [hder.deriv]
  field_simp
  ring

/-- The diffusive arrivals per emitted atom, (1 − (1 + u)·exp(−u))/u, have the derivative ((1 + u + u²)·exp(−u) − 1)/u² with respect to u. -/
theorem deriv_of_diffusive_arrivals (u : ℝ) (hu : 0 < u) :
    deriv (fun u ↦ (1 - (1 + u) * exp (-u)) / u) u = ((1 + u + u ^ 2) * exp (-u) - 1) / u ^ 2 := by
  have hder : HasDerivAt (fun u ↦ (1 - (1 + u) * exp (-u)) / u) _ u :=
    ((((hasDerivAt_id' _).const_add 1).fun_mul (hasDerivAt_id' _).fun_neg.exp).const_sub 1).fun_div (hasDerivAt_id' _) (by positivity)
  rw [hder.deriv]
  ring

end BallisticAndDiffusiveArrivalsInA
